import Mathlib

/-!
# Silane burning in a closed duct: sensitivities of hydrogen burnout and heat release to the readings

Silane (mole fraction x) reacts completely with air in a closed rigid duct, forming condensed silica; a fraction w of its hydrogen becomes steam, the rest H₂. The gas is ideal, steam stays vapour, and no heat escapes before the peak pressure m. With initial pressure p, initial temperature t, and cooling line pressure = s × temperature, the burned-to-unburned gas mole ratio is r = s·t/p = 1 − w·x and the peak temperature is m/s. The constant-volume heat released per mole of silane is Q = (r·u/x + v)(m/s − t), written Qsym, with assumed mean molar heat capacities u (burned gas, constant volume) and v (silica). In the slope fit, a, b are two temperature readings and f, g their pressures. A hypothetical leak loses the fraction l of burned gas before cooling. In the last theorem, s stands for r itself.
-/

open Real

namespace SilaneBurningInAClosedDuct

/-- For the least-squares slope (a·f + b·g)/(a² + b²) of a line through the origin fitted to two cooling readings, the squared derivatives with respect to the pressures f and g add up to 1/(a² + b²). -/
theorem two_point_slope_sum_of_squared_pressure_derivatives (a b f g : ℝ) (ha : 0 < a) (hb : 0 < b) (hf : 0 < f) (hg : 0 < g) :
    (deriv (fun f ↦ (a * f + b * g) / (a ^ 2 + b ^ 2)) f) ^ 2 + (deriv (fun g ↦ (a * f + b * g) / (a ^ 2 + b ^ 2)) g) ^ 2 = 1 / (a ^ 2 + b ^ 2) := by
  have hder1 : HasDerivAt (fun f ↦ (a * f + b * g) / (a ^ 2 + b ^ 2)) _ f :=
    (((hasDerivAt_id' _).const_mul a).add_const (b * g)).div_const (a ^ 2 + b ^ 2)
  have hder2 : HasDerivAt (fun g ↦ (a * f + b * g) / (a ^ 2 + b ^ 2)) _ g :=
    (((hasDerivAt_id' _).const_mul b).const_add (a * f)).div_const (a ^ 2 + b ^ 2)
  rw [hder1.deriv, hder2.deriv]
  field_simp

/-- The change of Q per relative change of the gas heat capacity u satisfies u·(∂Q/∂u)·(r·u + x·v) = Q·r·u, where r = s·t/p. -/
theorem heat_release_sensitivity_to_gas_heat_capacity (s p t m x u v Qsym : ℝ) (hs : 0 < s) (hp : 0 < p) (ht : 0 < t) (hm : 0 < m) (hx : 0 < x)
    (hu : 0 < u) (hv : 0 < v) (eQsym : Qsym = (s * t / p * u / x + v) * (m / s - t)) :
    u * deriv (fun u ↦ (s * t / p * u / x + v) * (m / s - t)) u * (s * t / p * u + x * v) = Qsym * s * t / p * u := by
  subst eQsym
  have hder : HasDerivAt (fun u ↦ (s * t / p * u / x + v) * (m / s - t)) _ u :=
    ((((hasDerivAt_id' _).const_mul (s * t / p)).div_const x).add_const v).mul_const (m / s - t)
  rw [hder.deriv]
  field_simp

/-- The burned hydrogen fraction w = (1 − r)/x, with r = s·t/p, changes per relative change of the initial pressure by p·∂w/∂p = r/x. -/
theorem burnout_sensitivity_to_initial_pressure (s p t x : ℝ) (hs : 0 < s) (hp : 0 < p) (ht : 0 < t) (hx : 0 < x) :
    p * deriv (fun p ↦ (1 - s * t / p) / x) p = s * t / p / x := by
  have hder : HasDerivAt (fun p ↦ (1 - s * t / p) / x) _ p :=
    (((hasDerivAt_const _ (s * t)).fun_div (hasDerivAt_id' _) (by positivity)).const_sub 1).div_const x
  rw [hder.deriv]
  field_simp
  ring

/-- The burned hydrogen fraction w = (1 − s·t/p)/x changes per relative change of the silane mole fraction by x·∂w/∂x = −w. -/
theorem burnout_sensitivity_to_silane_fraction (s p t x : ℝ) (hs : 0 < s) (hp : 0 < p) (ht : 0 < t) (hx : 0 < x) :
    x * deriv (fun x ↦ (1 - s * t / p) / x) x = (-(1 - s * t / p)) / x := by
  have hder : HasDerivAt (fun x ↦ (1 - s * t / p) / x) _ x :=
    (hasDerivAt_const _ (1 - s * t / p)).fun_div (hasDerivAt_id' _) (by positivity)
  rw [hder.deriv]
  field_simp
  ring

/-- The change of Q per relative change of the cooling slope is s·∂Q/∂s = −((u·t/x)·r + v·m/s), where r = s·t/p. -/
theorem heat_release_sensitivity_to_cooling_slope (s p t m x u v : ℝ) (hs : 0 < s) (hp : 0 < p) (ht : 0 < t) (hm : 0 < m) (hx : 0 < x)
    (hu : 0 < u) (hv : 0 < v) :
    s * deriv (fun s ↦ (s * t / p * u / x + v) * (m / s - t)) s = -(u * t / x * s * t / p + v * m / s) := by
  have hder : HasDerivAt (fun s ↦ (s * t / p * u / x + v) * (m / s - t)) _ s :=
    ((((((hasDerivAt_id' _).mul_const t).div_const p).mul_const u).div_const x).add_const v).fun_mul (((hasDerivAt_const _ m).fun_div (hasDerivAt_id' _) (by positivity)).sub_const t)
  rw [hder.deriv]
  field_simp
  ring

/-- The change of Q per relative change of the initial pressure is p·∂Q/∂p = −(u·t/x)(m/p − r), where r = s·t/p. -/
theorem heat_release_sensitivity_to_initial_pressure (s p t m x u v : ℝ) (hs : 0 < s) (hp : 0 < p) (ht : 0 < t) (hm : 0 < m) (hx : 0 < x)
    (hu : 0 < u) (hv : 0 < v) :
    p * deriv (fun p ↦ (s * t / p * u / x + v) * (m / s - t)) p = (-u) * t / x * (m / p - s * t / p) := by
  have hder : HasDerivAt (fun p ↦ (s * t / p * u / x + v) * (m / s - t)) _ p :=
    (((((hasDerivAt_const _ (s * t)).fun_div (hasDerivAt_id' _) (by positivity)).mul_const u).div_const x).add_const v).mul_const (m / s - t)
  rw [hder.deriv]
  field_simp
  ring

/-- The change of Q per relative change of the initial temperature is t·∂Q/∂t = (u·t/x)(m/p − 2r) − v·t, where r = s·t/p. -/
theorem heat_release_sensitivity_to_initial_temperature (s p t m x u v : ℝ) (hs : 0 < s) (hp : 0 < p) (ht : 0 < t) (hm : 0 < m) (hx : 0 < x)
    (hu : 0 < u) (hv : 0 < v) :
    t * deriv (fun t ↦ (s * t / p * u / x + v) * (m / s - t)) t = u * t / x * (m / p - 2 * s * t / p) - v * t := by
  have hder : HasDerivAt (fun t ↦ (s * t / p * u / x + v) * (m / s - t)) _ t :=
    ((((((hasDerivAt_id' _).const_mul s).div_const p).mul_const u).div_const x).add_const v).fun_mul ((hasDerivAt_id' _).const_sub (m / s))
  rw [hder.deriv]
  field_simp
  ring

/-- The change of Q per relative change of the peak pressure is m·∂Q/∂m = (u·t/x)(m/p) + v·m/s. -/
theorem heat_release_sensitivity_to_peak_pressure (s p t m x u v : ℝ) (hs : 0 < s) (hp : 0 < p) (ht : 0 < t) (hm : 0 < m) (hx : 0 < x)
    (hu : 0 < u) (hv : 0 < v) :
    m * deriv (fun m ↦ (s * t / p * u / x + v) * (m / s - t)) m = u * t / x * m / p + v * m / s := by
  have hder : HasDerivAt (fun m ↦ (s * t / p * u / x + v) * (m / s - t)) _ m :=
    (((hasDerivAt_id' _).div_const s).sub_const t).const_mul (s * t / p * u / x + v)
  rw [hder.deriv]
  field_simp

/-- The change of Q per relative change of the silane mole fraction is x·∂Q/∂x = −(u·t/x)(m/p − r), where r = s·t/p. -/
theorem heat_release_sensitivity_to_silane_fraction (s p t m x u v : ℝ) (hs : 0 < s) (hp : 0 < p) (ht : 0 < t) (hm : 0 < m) (hx : 0 < x)
    (hu : 0 < u) (hv : 0 < v) :
    x * deriv (fun x ↦ (s * t / p * u / x + v) * (m / s - t)) x = (-u) * t / x * (m / p - s * t / p) := by
  have hder : HasDerivAt (fun x ↦ (s * t / p * u / x + v) * (m / s - t)) _ x :=
    (((hasDerivAt_const _ (s * t / p * u)).fun_div (hasDerivAt_id' _) (by positivity)).add_const v).mul_const (m / s - t)
  rw [hder.deriv]
  field_simp
  ring

/-- If a leak makes the cooling line give (1 − w·x)(1 − l) in place of r, the burned hydrogen fraction inferred as (1 − r)/x equals the true w plus (1 − w·x)·l/x. -/
theorem leak_shifts_inferred_burnout (x w l : ℝ) (hx : 0 < x) (hw : 0 < w) (hl : 0 < l) :
    (1 - (1 - w * x) * (1 - l)) / x = w + (1 - w * x) * l / x := by
  field_simp
  ring

/-- With s here denoting the burned-to-unburned gas mole ratio, the mole fraction 2(1 − (1 − x)/s) of hydrogen left in the burned gas has the derivative 2(1 − x)/s² with respect to s. -/
theorem residual_hydrogen_derivative_wrt_mole_ratio (s x : ℝ) (hs : 0 < s) (hx : 0 < x) :
    deriv (fun s ↦ 2 * (1 - (1 - x) / s)) s = 2 * (1 - x) / s ^ 2 := by
  have hder : HasDerivAt (fun s ↦ 2 * (1 - (1 - x) / s)) _ s :=
    (((hasDerivAt_const _ (1 - x)).fun_div (hasDerivAt_id' _) (by positivity)).const_sub 1).const_mul 2
  rw [hder.deriv]
  ring

end SilaneBurningInAClosedDuct
